import Mathlib

/-!
# Ultimate pressure of an oil-sealed vane pump with gas dissolved in the oil

An oil-sealed vane pump carries gas back to its inlet, both as free gas in the dead space and dissolved in the oil there. The premises are one ideal gas at one temperature, Henry's law, no leaks and no oil vapour. The ultimate pressure divided by the exhaust pressure is then (vd + la)/(v1 + la).

v1 and vd are the gas volumes in the working chamber at intake closure and at the end of exhaust. vg and v0 are the corresponding volumes with oil included. ph is the share of v0 filled with oil. lam is the Ostwald coefficient times the share of the full equilibrium swing that the oil completes in each cycle. la = lam·ph·v0 is the effective volume of the oil, and u stands for ph·(1 − lam).
-/

open Real

namespace UltimatePressureOfAnOilSealed

/-- The ratio of ultimate to exhaust pressure with dissolved gas exceeds the ratio for inert oil, vd/v1, by la·(v1 − vd)/(v1·(v1 + la)). -/
theorem pressure_ratio_shift_from_dissolved_gas (v1 vd la : ℝ) (hv1 : 0 < v1) (hvd : 0 < vd) (hla : 0 < la) :
    (vd + la) / (v1 + la) - vd / v1 = la * (v1 - vd) / (v1 * (v1 + la)) := by
  field_simp
  ring

/-- The derivative of the ratio of ultimate to exhaust pressure with respect to the effective oil volume la, taken at la = 0, is (1 − vd/v1)/v1. -/
theorem deriv_pressure_ratio_at_zero_effective_volume (v1 vd : ℝ) (hv1 : 0 < v1) (hvd : 0 < vd) (hne : v1 + 0 ≠ 0) :
    deriv (fun la ↦ (vd + la) / (v1 + la)) 0 = (1 - vd / v1) / v1 := by
  have hder : HasDerivAt (fun la ↦ (vd + la) / (v1 + la)) _ 0 :=
    ((hasDerivAt_id' _).const_add vd).fun_div ((hasDerivAt_id' _).const_add v1) (by positivity)
  rw [hder.deriv]
  field_simp
  ring

/-- The ratio of ultimate to exhaust pressure with gas-dissolving oil equals the ratio for an inert filler whose volume is the oil volume ph·v0 times 1 − lam. -/
theorem pressure_ratio_eq_reduced_inert_filler (v0 vg ph lam : ℝ) (hv0 : 0 < v0) (hvg : 0 < vg) (hph : 0 < ph) (hlam : 0 < lam)
    (hne : vg - ph * v0 + lam * ph * v0 ≠ 0) (hne1 : vg - ph * (1 - lam) * v0 ≠ 0) :
    ((1 - ph) * v0 + lam * ph * v0) / (vg - ph * v0 + lam * ph * v0) = v0 * (1 - ph * (1 - lam)) / (vg - ph * (1 - lam) * v0) := by
  ring

/-- The derivative of the ratio of ultimate to exhaust pressure with respect to u, the equivalent inert share of the dead space, is −v0·(vg − v0)/(vg − u·v0)². -/
theorem deriv_pressure_ratio_wrt_inert_filler_share (v0 vg u : ℝ) (hv0 : 0 < v0) (hvg : 0 < vg) (hu : 0 < u) (hne : vg - u * v0 ≠ 0)
    (hne1 : (vg - u * v0) ^ 2 ≠ 0) :
    deriv (fun u ↦ v0 * (1 - u) / (vg - u * v0)) u = (-v0) * (vg - v0) / (vg - u * v0) ^ 2 := by
  have hder : HasDerivAt (fun u ↦ v0 * (1 - u) / (vg - u * v0)) _ u :=
    (((hasDerivAt_id' _).const_sub 1).const_mul v0).fun_div (((hasDerivAt_id' _).mul_const v0).const_sub vg) hne
  rw [hder.deriv]
  ring

end UltimatePressureOfAnOilSealed
